import Mathlib

/-!
# Ion drift and diffusion in a neutral gas

Singly charged ions of mass m1 move along x through a neutral gas at rest. Their pressure is isothermal, with th = kT, and friction gives the deceleration nu times the mean velocity.

In the relaxation problem, a is the constant sum of electric and pressure force per ion, divided by the ion mass. The uniform mean velocity is u0 at time 0 and ur1 at time t.

Ds = th/(m1·nu) is the diffusion coefficient. A field‑free Gaussian cloud has initial standard deviation s0 and variance sig2 = s0² + 2·Ds·t at time t. Its diffusion velocity at x, measured from the centre, is ug = Ds·x/sig2.

In the example with a field, the ions have charge −qs, positive mobility mus = qs/(m1·nu) and density na. The field Es is minus the x‑derivative of the potential. Potential and density are sample functions in suitable units.
-/

open Real

namespace IonDriftAndDiffusionInA

/-- The velocity a/nu + (u0 − a/nu)·exp(−nu·t) has the time derivative a − nu·ur1, the constant driving acceleration minus the friction term. -/
theorem relaxing_velocity_satisfies_friction_equation (t nu a u0 ur1 : ℝ) (ht : 0 < t) (hnu : 0 < nu)
    (eur1 : ur1 = a / nu + (u0 - a / nu) * exp ((-nu) * t)) :
    deriv (fun t ↦ a / nu + (u0 - a / nu) * exp ((-nu) * t)) t = a - nu * ur1 := by
  subst eur1
  have hder : HasDerivAt (fun t ↦ a / nu + (u0 - a / nu) * exp ((-nu) * t)) _ t :=
    (((hasDerivAt_id' _).const_mul (-nu)).exp.const_mul (u0 - a / nu)).const_add (a / nu)
  rw [hder.deriv]
  field_simp
  ring

/-- At time 0 the formula for the relaxing velocity gives the initial velocity u0. -/
theorem relaxing_velocity_starts_at_initial_value (nu a u0 : ℝ) (hnu : 0 < nu) :
    a / nu + (u0 - a / nu) * exp ((-nu) * 0) = u0 := by
  norm_num

/-- At a fixed position in the spreading cloud, the time derivative of the diffusion velocity is −2·Ds²·x/sig2². -/
theorem time_derivative_of_cloud_diffusion_velocity (x t nu m1 th s0 Ds sig2 : ℝ) (hx : 0 < x) (ht : 0 < t) (hnu : 0 < nu) (hm1 : 0 < m1)
    (hth : 0 < th) (hs0 : 0 < s0) (eDs : Ds = th / (m1 * nu))
    (esig2 : sig2 = s0 ^ 2 + 2 * Ds * t) :
    deriv (fun t ↦ th / (m1 * nu) * x / (s0 ^ 2 + 2 * (th / (m1 * nu)) * t)) t = (-2) * Ds ^ 2 * x / sig2 ^ 2 := by
  subst esig2 eDs
  have hder : HasDerivAt (fun t ↦ th / (m1 * nu) * x / (s0 ^ 2 + 2 * (th / (m1 * nu)) * t)) _ t :=
    (hasDerivAt_const _ (th / (m1 * nu) * x)).fun_div (((hasDerivAt_id' _).const_mul (2 * (th / (m1 * nu)))).const_add (s0 ^ 2)) (by positivity)
  rw [hder.deriv]
  ring

/-- For the diffusion velocity u of the cloud, the inertial term ∂u/∂t + u·∂u/∂x divided by the friction term nu·u equals −th/(m1·nu²·sig2). -/
theorem inertia_to_friction_ratio_in_spreading_cloud (x t nu m1 th s0 Ds sig2 ug : ℝ) (hx : 0 < x) (ht : 0 < t) (hnu : 0 < nu) (hm1 : 0 < m1)
    (hth : 0 < th) (hs0 : 0 < s0) (eDs : Ds = th / (m1 * nu))
    (esig2 : sig2 = s0 ^ 2 + 2 * Ds * t) (eug : ug = Ds * x / sig2) :
    (deriv (fun t ↦ th / (m1 * nu) * x / (s0 ^ 2 + 2 * (th / (m1 * nu)) * t)) t + ug * deriv (fun x ↦ th / (m1 * nu) * x / (s0 ^ 2 + 2 * (th / (m1 * nu)) * t)) x) / (nu * ug) = (-th) / (m1 * nu ^ 2 * sig2) := by
  subst eug esig2 eDs
  have hder1 : HasDerivAt (fun t ↦ th / (m1 * nu) * x / (s0 ^ 2 + 2 * (th / (m1 * nu)) * t)) _ t :=
    (hasDerivAt_const _ (th / (m1 * nu) * x)).fun_div (((hasDerivAt_id' _).const_mul (2 * (th / (m1 * nu)))).const_add (s0 ^ 2)) (by positivity)
  have hder2 : HasDerivAt (fun x ↦ th / (m1 * nu) * x / (s0 ^ 2 + 2 * (th / (m1 * nu)) * t)) _ x :=
    ((hasDerivAt_id' _).const_mul (th / (m1 * nu))).div_const (s0 ^ 2 + 2 * (th / (m1 * nu)) * t)
  rw [hder1.deriv, hder2.deriv]
  field_simp
  ring

/-- For negative ions with the potential sin x + x²/3 and the density 2 + sin x·exp(−t), the electric and pressure forces per volume add up to m1·nu times the drift–diffusion flux. -/
theorem negative_ion_flux_balances_forces_for_sample_profiles (x t nu m1 th qs Ds Es mus na : ℝ) (hx : 0 < x) (ht : 0 < t) (hnu : 0 < nu)
    (hm1 : 0 < m1) (hth : 0 < th) (hqs : 0 < qs) (eDs : Ds = th / (m1 * nu))
    (eEs : Es = -deriv (fun x ↦ sin x + x ^ 2 / 3) x) (emus : mus = qs / (m1 * nu))
    (ena : na = 2 + sin x * exp (-t)) :
    (-qs) * na * Es - th * deriv (fun x ↦ 2 + sin x * exp (-t)) x - m1 * nu * ((-mus) * na * Es - Ds * deriv (fun x ↦ 2 + sin x * exp (-t)) x) = 0 := by
  subst ena emus eEs eDs
  have hder1 : HasDerivAt (fun x ↦ sin x + x ^ 2 / 3) _ x :=
    (hasDerivAt_id' _).sin.fun_add (((hasDerivAt_id' _).fun_pow 2).div_const 3)
  have hder2 : HasDerivAt (fun x ↦ 2 + sin x * exp (-t)) _ x :=
    ((hasDerivAt_id' _).sin.mul_const (exp (-t))).const_add 2
  rw [hder1.deriv, hder2.deriv]
  field_simp
  ring

end IonDriftAndDiffusionInA
